import Mathlib

/-!
# Surface energy and hydrogen excess of silicon in hydrogen gas

A silicon slab of exposed area A exchanges hydrogen with H₂ gas. The hydrogen chemical potential δμ, per atom, is measured from half the ground-state energy of an H₂ molecule at rest; x and y are values of it. Each surface phase (i, j or 0, 1, 2) has a fixed hydrogen excess G, in atoms per area, and the surface energy g − G·δμ, so g is its value at δμ = 0. tau is k_BT. The phases have the statistical weights w0, w1, w2 with sum Z, and m1 is the mean excess. The slab's surface energy is −(tau/A)·ln Z.

The gas, at pressure pr, is ideal, with molecules as classical rigid rotors. Then δμ = (tau/2)·ln(pr/P₀) with P₀ = C·tau^(7/2) and C = (2πm/h²)^(3/2)/(2k_BΘ), where m is the molecular mass and Θ the rotational temperature.
-/

open Real

namespace SurfaceEnergyAndHydrogenExcessOf

/-- Take the surface energy of phase j minus that of phase i at x, and add that of phase i minus that of phase j at y. The sum is the difference in hydrogen excess, Gj − Gi, times the difference in chemical potential, y − x. -/
theorem sum_of_surface_energy_differences_eq_excess_difference_mul (x y gi gj Gi Gj : ℝ) :
    gj - Gj * x - gi + Gi * x + (gi - Gi * y - gj + Gj * y) = (Gj - Gi) * (y - x) := by
  ring

/-- For a finite slab with three possible phases, the derivative of the surface energy with respect to the hydrogen chemical potential is minus the mean hydrogen excess. -/
theorem deriv_surface_energy_eq_neg_mean_excess (x tau A g0 g1 g2 G0 G1 G2 w0 w1 w2 Z m1 : ℝ) (htau : 0 < tau) (hA : 0 < A)
    (hg0 : 0 < g0) (hg1 : 0 < g1) (hg2 : 0 < g2) (hG0 : 0 < G0) (hG1 : 0 < G1) (hG2 : 0 < G2)
    (ew0 : w0 = exp ((-A) * (g0 - G0 * x) / tau))
    (ew1 : w1 = exp ((-A) * (g1 - G1 * x) / tau))
    (ew2 : w2 = exp ((-A) * (g2 - G2 * x) / tau)) (eZ : Z = w0 + w1 + w2)
    (em1 : m1 = (G0 * w0 + G1 * w1 + G2 * w2) / Z) :
    deriv (fun x ↦ (-(tau / A)) * log (exp ((-A) * (g0 - G0 * x) / tau) + exp ((-A) * (g1 - G1 * x) / tau) + exp ((-A) * (g2 - G2 * x) / tau))) x = -m1 := by
  subst em1 eZ ew2 ew1 ew0
  have hder : HasDerivAt (fun x ↦ (-(tau / A)) * log (exp ((-A) * (g0 - G0 * x) / tau) + exp ((-A) * (g1 - G1 * x) / tau) + exp ((-A) * (g2 - G2 * x) / tau))) _ x :=
    ((((((((hasDerivAt_id' _).const_mul G0).const_sub g0).const_mul (-A)).div_const tau).exp.fun_add (((((hasDerivAt_id' _).const_mul G1).const_sub g1).const_mul (-A)).div_const tau).exp).fun_add (((((hasDerivAt_id' _).const_mul G2).const_sub g2).const_mul (-A)).div_const tau).exp).log (by positivity)).const_mul (-(tau / A))
  rw [hder.deriv]
  field_simp

/-- At constant gas pressure, the derivative of the hydrogen chemical potential δμ with respect to k_BT is half of ln(pr/P₀) − 7/2. -/
theorem deriv_chemical_potential_wrt_thermal_energy_at_constant_pressure (tau C pr : ℝ) (htau : 0 < tau) (hC : 0 < C) (hpr : 0 < pr) :
    deriv (fun tau ↦ tau / 2 * log (pr / (C * (√tau) ^ 7))) tau = (log (pr / (C * (√tau) ^ 7)) - 7 / 2) / 2 := by
  have hder : HasDerivAt (fun tau ↦ tau / 2 * log (pr / (C * (√tau) ^ 7))) _ tau :=
    ((hasDerivAt_id' _).div_const 2).fun_mul (((hasDerivAt_const _ pr).fun_div ((((hasDerivAt_id' _).sqrt (by positivity)).fun_pow 7).const_mul C) (by positivity)).log (by positivity))
  rw [hder.deriv]
  grind

end SurfaceEnergyAndHydrogenExcessOf
